import Mathlib

/-!
# A single-level quantum dot as a heat engine: current and power

A quantum dot with one sharp, nondegenerate level ε exchanges electrons with a hot and a cold lead (temperatures T_h > T_c, electrochemical potentials μ_h, μ_c). Tunnelling is sequential, Markovian and elastic, with rate constants ga (hot) and gb (cold). The reduced energies u = (ε−μ_h)/(k_B·T_h) and v = (ε−μ_c)/(k_B·T_c) are taken positive; fh and fc are the leads' Fermi occupations at the level, pst is the level's stationary occupation, and th = T_c/T_h. With Γ = ga·gb/(ga+gb), the power is Γ·k_B·T_h·(u−th·v)(fh−fc).

In driving_force_in_terms_of_bias, the symbols instead mean u = ε−μ_h, v = μ_c−μ_h (the bias energy) and x = k_B·T_h. In log_deriv_of_linear_response_power_factor, x is the reduced energy (ε−μ_h)/(k_B·T_h); to leading order in the Carnot efficiency 1−th, the power maximised over the bias is proportional to x²/(4cosh²(x/2)).
-/

open Real

namespace ASingleLevelQuantumDotAs

/-- The ratio fh/(1−fh) of the rates at which the hot lead fills and empties the level equals exp(−u). -/
theorem local_detailed_balance_hot_lead (u fh : ℝ) (hu : 0 < u) (hne : 1 - fh ≠ 0) (efh : fh = 1 / (exp u + 1)) :
    fh / (1 - fh) = exp (-u) := by
  subst efh
  simp only [Real.exp_add, Real.exp_sub, Real.exp_neg]
  field_simp
  ring

/-- At the stationary occupation, the net electron flow from the hot lead into the dot equals the net flow from the dot into the cold lead. -/
theorem stationary_inflow_eq_outflow (u v ga gb fc fh pst : ℝ) (hu : 0 < u) (hv : 0 < v) (hga : 0 < ga) (hgb : 0 < gb)
    (efc : fc = 1 / (exp v + 1)) (efh : fh = 1 / (exp u + 1))
    (epst : pst = (ga * fh + gb * fc) / (ga + gb)) :
    ga * (fh * (1 - pst) - (1 - fh) * pst) = gb * ((1 - fc) * pst - fc * (1 - pst)) := by
  subst epst efh efc
  field_simp
  ring

/-- At the stationary occupation, the net electron flow from the hot lead into the dot is ga·gb/(ga+gb) times the difference fh − fc of the lead occupations. -/
theorem stationary_current_formula (u v ga gb fc fh pst : ℝ) (hu : 0 < u) (hv : 0 < v) (hga : 0 < ga) (hgb : 0 < gb)
    (efc : fc = 1 / (exp v + 1)) (efh : fh = 1 / (exp u + 1))
    (epst : pst = (ga * fh + gb * fc) / (ga + gb)) :
    ga * (fh * (1 - pst) - (1 - fh) * pst) = ga * gb / (ga + gb) * (fh - fc) := by
  subst epst efh efc
  field_simp
  ring

/-- The power, in units of Γ·k_B·T_h, is unchanged when both reduced energies u and v change sign. -/
theorem power_invariant_under_reflection (u v th fc fh : ℝ) (hu : 0 < u) (hv : 0 < v) (hth : 0 < th) (efc : fc = 1 / (exp v + 1))
    (efh : fh = 1 / (exp u + 1)) :
    ((-u) + th * v) * (1 / (exp (-u) + 1) - 1 / (exp (-v) + 1)) = (u - th * v) * (fh - fc) := by
  subst efh efc
  simp only [Real.exp_add, Real.exp_sub, Real.exp_neg]
  field_simp
  ring

/-- The cold lead's reduced energy minus the hot lead's equals ((1−th)·(ε−μ_h) − (μ_c−μ_h))/(k_B·T_c), where 1−th is the Carnot efficiency and μ_c−μ_h the bias energy. -/
theorem driving_force_in_terms_of_bias (u v th x : ℝ) (hu : 0 < u) (hv : 0 < v) (hth : 0 < th) (hx : 0 < x) :
    (u - v) / (th * x) - u / x = ((1 - th) * u - v) / (th * x) := by
  field_simp
  ring

/-- For x > 0, the factor x²/(4cosh²(x/2)) of the linear-response power has the logarithmic derivative 2/x − tanh(x/2) with respect to x. -/
theorem log_deriv_of_linear_response_power_factor (x : ℝ) (hx : 0 < x) :
    deriv (fun x ↦ log (x ^ 2 / (4 * (cosh (x / 2)) ^ 2))) x = 2 / x - tanh (x / 2) := by
  have hder : HasDerivAt (fun x ↦ log (x ^ 2 / (4 * (cosh (x / 2)) ^ 2))) _ x :=
    (((hasDerivAt_id' _).fun_pow 2).fun_div ((((hasDerivAt_id' _).div_const 2).cosh.fun_pow 2).const_mul 4) (by positivity)).log (by positivity)
  rw [hder.deriv]
  simp only [Real.sinh_eq, Real.cosh_eq, Real.tanh_eq_sinh_div_cosh]
  field_simp
  ring

end ASingleLevelQuantumDotAs
